import Mathlib

/-!
# Phonon collision length and thermal conductivity in a composite with spherical particles

Non-overlapping spheres of radius a and volume fraction f are placed at random in a host. Gray phonons carry the heat, and Matthiessen's rule adds collisions with spheres to the bulk scattering. The dilute collision length in the host is 4a/(3f); counting only the path outside the spheres multiplies it by 1 − f. The ratio of the host's bulk mean free path to the dilute collision length is x. The host conductivity is then its bulk value divided by 1 + x in the dilute form and by 1 + x/(1 − f) in the corrected form.

In the Hasselman–Johnson formula for the composite, kh and kp are the conductivities of host and particles, r is the interface resistance (area times temperature drop per heat flow), Kf = kp/(1 + r·kp/a) is the particle conductivity with this resistance included, and alf = r·kh/a.
-/

open Real

namespace PhononCollisionLengthAndThermalConductivity

/-- The number of spheres per volume times the cross-sectional area of one sphere equals a quarter of the interface area per volume, 3f/a. -/
theorem sphere_encounters_per_length_eq_quarter_interface_density (a f : ℝ) (ha : 0 < a) (hf : 0 < f) :
    f / (4 * π * a ^ 3 / 3) * π * a ^ 2 = 3 * f / a / 4 := by
  field_simp

/-- The Hasselman–Johnson conductivity written with the interface resistance folded into the particle conductivity Kf equals the form written with kp and the dimensionless resistance alf. -/
theorem hasselman_johnson_folded_eq_explicit_resistance (a f kp kh r Kf alf : ℝ) (ha : 0 < a) (hf : 0 < f) (hkp : 0 < kp) (hkh : 0 < kh)
    (hr : 0 < r) (hne : Kf * (1 - f) + kh * (2 + f) ≠ 0)
    (hne1 : kp * (1 + 2 * alf) + 2 * kh - f * (kp * (1 - alf) - kh) ≠ 0)
    (eKf : Kf = kp / (1 + r * kp / a)) (ealf : alf = r * kh / a) :
    kh * (Kf * (1 + 2 * f) + 2 * kh * (1 - f)) / (Kf * (1 - f) + kh * (2 + f)) = kh * (kp * (1 + 2 * alf) + 2 * kh + 2 * f * (kp * (1 - alf) - kh)) / (kp * (1 + 2 * alf) + 2 * kh - f * (kp * (1 - alf) - kh)) := by
  subst ealf eKf
  field_simp
  ring

/-- The relative drop in host conductivity from the dilute to the corrected collision length is f·x/(1 − f + x). -/
theorem relative_drop_of_host_conductivity (f x : ℝ) (hf : 0 < f) (hx : 0 < x) (hne : 1 + x / (1 - f) ≠ 0) (hne1 : 1 - f ≠ 0)
    (hne2 : 1 - f + x ≠ 0) :
    1 - (1 + x) / (1 + x / (1 - f)) = f * x / (1 - f + x) := by
  field_simp
  ring

/-- At fixed x, the derivative of the ratio of corrected to dilute host conductivity with respect to the volume fraction f, taken at f = 0, is −x/(1 + x). -/
theorem deriv_host_conductivity_ratio_at_zero_fraction (x : ℝ) (hx : 0 < x) (hne : 1 + x / (1 - 0) ≠ 0) :
    deriv (fun f ↦ (1 + x) / (1 + x / (1 - f))) 0 = (-x) / (1 + x) := by
  have hder : HasDerivAt (fun f ↦ (1 + x) / (1 + x / (1 - f))) _ 0 :=
    (hasDerivAt_const _ (1 + x)).fun_div (((hasDerivAt_const _ x).fun_div ((hasDerivAt_id' _).const_sub 1) (by positivity)).const_add 1) (by positivity)
  rw [hder.deriv]
  field_simp
  ring

end PhononCollisionLengthAndThermalConductivity
